import Mathlib

/-!
# Pressure sensitivity of a strained-beam resonant gauge

A clamped–clamped Euler–Bernoulli beam of length L and thickness h lies on a pressure diaphragm and takes up its mean surface strain. The pressure difference is ps, and the beam's axial strain, positive in tension, is es + cs·ps, where es is the prestrain and cs the strain per unit pressure. In the one-mode approximation, taken here as a premise, the fundamental frequency is f = f₀·√(1 + Gs·(es + cs·ps)). Here f₀ is the frequency of the unstrained beam and Gs = γL²/h², with γ ≈ 0.295; Gs times the strain is the ratio of tension stiffness to bending stiffness. The theorems differentiate f/f₀ and its natural logarithm with respect to ps. They assume that Gs, cs and es are positive: the beam is prestrained in tension, and positive pressure stretches it further.
-/

open Real

namespace PressureSensitivityOfAStrainedBeam

/-- At zero pressure difference, the derivative of the normalized frequency f/f₀ with respect to the pressure ps is Gs·cs/(2√(1 + Gs·es)). -/
theorem normalized_frequency_pressure_sensitivity (Gs cs es : ℝ) (hGs : 0 < Gs) (hcs : 0 < cs) (hes : 0 < es) :
    deriv (fun ps ↦ √(1 + Gs * (es + cs * ps))) 0 = Gs * cs / (2 * √(1 + Gs * es)) := by
  have hder : HasDerivAt (fun ps ↦ √(1 + Gs * (es + cs * ps))) _ 0 :=
    (((((hasDerivAt_id' _).const_mul cs).const_add es).const_mul Gs).const_add 1).sqrt (by positivity)
  rw [hder.deriv]
  ring

/-- At zero pressure difference, the fractional sensitivity, the derivative of ln(f/f₀) with respect to the pressure ps, is Gs·cs/(2(1 + Gs·es)). -/
theorem fractional_frequency_pressure_sensitivity (Gs cs es : ℝ) (hGs : 0 < Gs) (hcs : 0 < cs) (hes : 0 < es) :
    deriv (fun ps ↦ log (√(1 + Gs * (es + cs * ps)))) 0 = Gs * cs / (2 * (1 + Gs * es)) := by
  have hder : HasDerivAt (fun ps ↦ log (√(1 + Gs * (es + cs * ps)))) _ 0 :=
    ((((((hasDerivAt_id' _).const_mul cs).const_add es).const_mul Gs).const_add 1).sqrt (by positivity)).log (by positivity)
  rw [hder.deriv]
  field_simp
  rw [Real.sq_sqrt (by positivity)]
  ring

end PressureSensitivityOfAStrainedBeam
